import Mathlib

/-!
# Step coverage in a cylindrical contact hole with a reacting bottom

Chemical vapour deposition in a cylindrical hole of diameter dd and depth LL is modelled by steady Knudsen diffusion and a first-order reaction, with the same small sticking probability ss on side wall and bottom. With mean thermal speed vv, the rate constant is k = ss·vv/4 and the diffusivity D = vv·dd/3. The inverse decay length of the precursor density is mm = √(3·ss)/dd; ph = mm·LL and bt = k/(D·mm). At distance zz below the mouth, the density divided by its value at the bottom is cosh(mm·(LL − zz)) + bt·sinh(mm·(LL − zz)). Step coverage, the bottom-to-mouth ratio of growth rates, is S = 1/(cosh ph + bt·sinh ph), or S₀ = 1/cosh ph if the bottom consumes nothing. With xx = bt·tanh ph, S/S₀ = 1/(1 + xx). These formulas are taken as given.
-/

open Real

namespace StepCoverageInACylindricalContact

/-- The side-wall consumption coefficient π·dd·k, divided by D times the cross-sectional area π·dd²/4, equals 3·ss/dd², whatever the thermal speed. -/
theorem inverse_decay_length_squared (ss dd vv : ℝ) (hss : 0 < ss) (hdd : 0 < dd) (hvv : 0 < vv) :
    π * dd * ss * vv / 4 / (vv * dd / 3 * (π * dd ^ 2 / 4)) = 3 * ss / dd ^ 2 := by
  field_simp

/-- The bottom reaction parameter k/(D·mm), with mm = √(3·ss)/dd, equals √(3·ss)/4. -/
theorem bottom_reaction_parameter_from_sticking_probability (ss dd vv : ℝ) (hss : 0 < ss) (hdd : 0 < dd) (hvv : 0 < vv) :
    ss * vv / 4 / (vv * dd / 3 * (√(3 * ss) / dd)) = √(3 * ss) / 4 := by
  grind

/-- At the bottom, zz = LL, the derivative with respect to zz of the density profile, normalised to its bottom value, is −bt·mm. -/
theorem density_slope_at_bottom (bt mm LL : ℝ) (hbt : 0 < bt) (hmm : 0 < mm) (hLL : 0 < LL) :
    deriv (fun zz ↦ cosh (mm * (LL - zz)) + bt * sinh (mm * (LL - zz))) LL = (-bt) * mm := by
  have hder : HasDerivAt (fun zz ↦ cosh (mm * (LL - zz)) + bt * sinh (mm * (LL - zz))) _ LL :=
    (((hasDerivAt_id' _).const_sub LL).const_mul mm).cosh.fun_add ((((hasDerivAt_id' _).const_sub LL).const_mul mm).sinh.const_mul bt)
  rw [hder.deriv]
  norm_num

/-- For positive xx, the coverage ratio S/S₀ = 1/(1 + xx) equals its first-order approximation 1 − xx plus the remainder xx²/(1 + xx). -/
theorem coverage_ratio_first_order_plus_remainder (xx : ℝ) (hxx : 0 < xx) :
    1 / (1 + xx) = 1 - xx + xx ^ 2 / (1 + xx) := by
  field_simp
  ring

/-- At the mouth, zz = 0, the derivative with respect to zz of the density profile, normalised to its bottom value, is −mm·(sinh(mm·LL) + bt·cosh(mm·LL)). -/
theorem density_slope_at_mouth (bt mm LL : ℝ) (hbt : 0 < bt) (hmm : 0 < mm) (hLL : 0 < LL) :
    deriv (fun zz ↦ cosh (mm * (LL - zz)) + bt * sinh (mm * (LL - zz))) 0 = (-mm) * (sinh (mm * LL) + bt * cosh (mm * LL)) := by
  have hder : HasDerivAt (fun zz ↦ cosh (mm * (LL - zz)) + bt * sinh (mm * (LL - zz))) _ 0 :=
    (((hasDerivAt_id' _).const_sub LL).const_mul mm).cosh.fun_add ((((hasDerivAt_id' _).const_sub LL).const_mul mm).sinh.const_mul bt)
  rw [hder.deriv]
  ring

/-- The ratio cosh ph/cosh(ph + bt) compares the coverage formula S₀ at dimensionless depth ph + bt with that at ph. Its derivative with respect to bt, at fixed ph and at bt = 0, is −tanh ph. -/
theorem equivalent_depth_coverage_ratio_slope (ph : ℝ) (hph : 0 < ph) :
    deriv (fun bt ↦ cosh ph / cosh (ph + bt)) 0 = -tanh ph := by
  have hder : HasDerivAt (fun bt ↦ cosh ph / cosh (ph + bt)) _ 0 :=
    (hasDerivAt_const _ (cosh ph)).fun_div ((hasDerivAt_id' _).const_add ph).cosh (by positivity)
  rw [hder.deriv]
  simp only [Real.sinh_eq, Real.cosh_eq, Real.tanh_eq_sinh_div_cosh]
  field_simp
  ring

end StepCoverageInACylindricalContact
